import Mathlib

/-!
# Sensitivity of the equilibrium period of stress-domain stripes

Two kinds of region with different surface stress form straight, parallel, periodic stripes on a linear elastic, isotropic half-space in plane strain. Elastic relaxation and the energy cost of the boundaries set the equilibrium period, which is taken here as

D = π·sa·exp(1 + π·sm·sg/sf²) / sin(π·q).

Here q is the fraction of the surface covered by one kind of region, and sf is the magnitude of the surface stress difference between the two kinds, for the component normal to the boundaries. The boundary energy sg is the cost per unit length of one boundary, without the elastic relaxation. The stiffness sm is E/(1 − ν²), with Young's modulus E and Poisson ratio ν of the substrate. The cutoff length sa replaces the distance to a boundary's own line force, where the displacement would diverge.
-/

open Real

namespace SensitivityOfTheEquilibriumPeriodOf

/-- The logarithmic derivative of the equilibrium period with respect to the stress difference, ∂ln D/∂ln sf, is −2π·sm·sg/sf². -/
theorem log_derivative_of_period_wrt_stress_difference (q sf sg sm sa : ℝ) (hq : 0 < q) (hsf : 0 < sf) (hsg : 0 < sg) (hsm : 0 < sm)
    (hsa : 0 < sa) (hne : sin (π * q) ≠ 0) :
    sf * deriv (fun sf ↦ log (π * sa * exp (1 + π * sm * sg / sf ^ 2) / sin (π * q))) sf = (-2) * π * sm * sg / sf ^ 2 := by
  have hder : HasDerivAt (fun sf ↦ log (π * sa * exp (1 + π * sm * sg / sf ^ 2) / sin (π * q))) _ sf :=
    (((((hasDerivAt_const _ (π * sm * sg)).fun_div ((hasDerivAt_id' _).fun_pow 2) (by positivity)).const_add 1).exp.const_mul (π * sa)).div_const (sin (π * q))).log (by positivity)
  rw [hder.deriv]
  field_simp
  ring

/-- The logarithmic derivative of the equilibrium period with respect to the boundary energy, ∂ln D/∂ln sg, is π·sm·sg/sf². -/
theorem log_derivative_of_period_wrt_boundary_energy (q sf sg sm sa : ℝ) (hq : 0 < q) (hsf : 0 < sf) (hsg : 0 < sg) (hsm : 0 < sm)
    (hsa : 0 < sa) (hne : sin (π * q) ≠ 0) :
    sg * deriv (fun sg ↦ log (π * sa * exp (1 + π * sm * sg / sf ^ 2) / sin (π * q))) sg = π * sm * sg / sf ^ 2 := by
  have hder : HasDerivAt (fun sg ↦ log (π * sa * exp (1 + π * sm * sg / sf ^ 2) / sin (π * q))) _ sg :=
    ((((((hasDerivAt_id' _).const_mul (π * sm)).div_const (sf ^ 2)).const_add 1).exp.const_mul (π * sa)).div_const (sin (π * q))).log (by positivity)
  rw [hder.deriv]
  field_simp

/-- The logarithmic derivative of the equilibrium period with respect to the substrate stiffness, ∂ln D/∂ln sm, is π·sm·sg/sf². -/
theorem log_derivative_of_period_wrt_stiffness (q sf sg sm sa : ℝ) (hq : 0 < q) (hsf : 0 < sf) (hsg : 0 < sg) (hsm : 0 < sm)
    (hsa : 0 < sa) (hne : sin (π * q) ≠ 0) :
    sm * deriv (fun sm ↦ log (π * sa * exp (1 + π * sm * sg / sf ^ 2) / sin (π * q))) sm = π * sm * sg / sf ^ 2 := by
  have hder : HasDerivAt (fun sm ↦ log (π * sa * exp (1 + π * sm * sg / sf ^ 2) / sin (π * q))) _ sm :=
    (((((((hasDerivAt_id' _).const_mul π).mul_const sg).div_const (sf ^ 2)).const_add 1).exp.const_mul (π * sa)).div_const (sin (π * q))).log (by positivity)
  rw [hder.deriv]
  field_simp

end SensitivityOfTheEquilibriumPeriodOf
